import Mathlib

/-!
# Graphene under a metal contact: densities of states and contact resistance

Electrons in a two-dimensional channel escape into an equipotential metal above it; the specific contact resistivity ρc depends on the channel's density of states per area. Here hb is ħ, kk the wave number, ms the mass of a parabolic band and gg the product of spin and valley degeneracies. Graphene has degeneracy 4, band velocity vs and conduction-band energy z = hb·vs·kk above the Dirac point.

For a diffusive, edge-fed contact of length ll, z instead denotes distance from the fed edge, rs is the channel's sheet resistance and lt = √(ρc/rs) the transfer length. The channel–metal voltage profile is taken as given, V(z) = cosh((ll − z)/lt) up to a constant factor, and the sheet current per width is j = −(dV/dz)/rs.
-/

open Real

namespace GrapheneUnderAMetalContactDensities

/-- For the parabolic band E = hb²·kk²/(2·ms), the state-counting expression gg·kk/(2π·dE/dkk) for the density of states equals the constant gg·ms/(2π·hb²). -/
theorem parabolic_band_density_of_states (kk ms hb gg : ℝ) (hkk : 0 < kk) (hms : 0 < ms) (hhb : 0 < hb) (hgg : 0 < gg)
    (hne : 2 * π * deriv (fun kk ↦ hb ^ 2 * kk ^ 2 / (2 * ms)) kk ≠ 0) :
    gg * kk / (2 * π * deriv (fun kk ↦ hb ^ 2 * kk ^ 2 / (2 * ms)) kk) = gg * ms / (2 * π * hb ^ 2) := by
  have hder : HasDerivAt (fun kk ↦ hb ^ 2 * kk ^ 2 / (2 * ms)) _ kk :=
    (((hasDerivAt_id' _).fun_pow 2).const_mul (hb ^ 2)).div_const (2 * ms)
  rw [hder.deriv]
  field_simp
  ring

/-- The number of graphene states per area between the Dirac point and an energy z > 0 is 4·π(z/(hb·vs))²/(2π)². Its derivative with respect to z, the density of states, equals 2z/(π·hb²·vs²). -/
theorem graphene_density_of_states (z hb vs : ℝ) (hz : 0 < z) (hhb : 0 < hb) (hvs : 0 < vs) :
    deriv (fun z ↦ 4 * π * (z / (hb * vs)) ^ 2 / (2 * π) ^ 2) z = 2 * z / (π * hb ^ 2 * vs ^ 2) := by
  have hder : HasDerivAt (fun z ↦ 4 * π * (z / (hb * vs)) ^ 2 / (2 * π) ^ 2) _ z :=
    ((((hasDerivAt_id' _).div_const (hb * vs)).fun_pow 2).const_mul (4 * π)).div_const ((2 * π) ^ 2)
  rw [hder.deriv]
  grind

/-- The voltage profile cosh((ll − z)/lt) has zero slope at the far end of the contact, z = ll, so the sheet current vanishes there. -/
theorem voltage_gradient_vanishes_at_far_end (lt ll : ℝ) (hlt : 0 < lt) (hll : 0 < ll) :
    deriv (fun z ↦ cosh ((ll - z) / lt)) ll = 0 := by
  have hder : HasDerivAt (fun z ↦ cosh ((ll - z) / lt)) _ ll :=
    (((hasDerivAt_id' _).const_sub ll).div_const lt).cosh
  rw [hder.deriv]
  norm_num

/-- For the voltage profile cosh((ll − z)/lt), the contact resistance times width, V(0)/j(0), equals rs·lt·coth(ll/lt). -/
theorem contact_resistance_times_width_eq_coth (rs lt ll : ℝ) (hrs : 0 < rs) (hlt : 0 < lt) (hll : 0 < ll)
    (hne : (-deriv (fun z ↦ cosh ((ll - z) / lt)) 0) / rs ≠ 0) :
    cosh ((ll - 0) / lt) / ((-deriv (fun z ↦ cosh ((ll - z) / lt)) 0) / rs) = rs * lt / tanh (ll / lt) := by
  have hder : HasDerivAt (fun z ↦ cosh ((ll - z) / lt)) _ 0 :=
    (((hasDerivAt_id' _).const_sub ll).div_const lt).cosh
  rw [hder.deriv]
  simp only [Real.sinh_eq, Real.cosh_eq, Real.tanh_eq_sinh_div_cosh]
  field_simp
  ring

end GrapheneUnderAMetalContactDensities
